import Mathlib

/-!
# Octahedral voids in a silicon crystal: emptied sites and spread of edges

In a model silicon crystal with the diamond structure, vacancies condense into regular octahedral voids. A void is centred on a lattice site, and every site whose coordinates satisfy |u| + |v| + |w| ≤ M is empty. The coordinates run along the cube axes in units of half the cubic lattice parameter. In the crystal M is a positive even integer; the theorems take it as a positive real number. The number of emptied sites is nM, with the premise nM = (4M³ + 6M² + 5M + 3)/3. The diamond structure consists of two sublattices, and the first is the one that contains the centre site.

The symbol s belongs to a population of voids with unequal edges: half of them have an edge of (1 − s) times the mean edge, the other half (1 + s) times the mean edge.
-/

open Real

namespace OctahedralVoidsInASiliconCrystal

/-- The count (M + 1)(2M² + 4M + 3)/3 for the first sublattice and the count 2M(M² − 1)/3 for the second add up to the number nM of emptied sites. -/
theorem sublattice_counts_add_to_emptied_sites (M nM : ℝ) (hM : 0 < M) (enM : nM = (4 * M ^ 3 + 6 * M ^ 2 + 5 * M + 3) / 3) :
    (M + 1) * (2 * M ^ 2 + 4 * M + 3) / 3 + 2 * M * (M ^ 2 - 1) / 3 = nM := by
  subst enM
  ring

/-- The difference between 4(M + 1)³/3 and the number nM of emptied sites is (6M² + 7M + 1)/3. -/
theorem cubic_bound_minus_emptied_sites (M nM : ℝ) (hM : 0 < M) (enM : nM = (4 * M ^ 3 + 6 * M ^ 2 + 5 * M + 3) / 3) :
    4 * (M + 1) ^ 3 / 3 - nM = (6 * M ^ 2 + 7 * M + 1) / 3 := by
  subst enM
  ring

/-- With edges measured in units of the mean edge, the mean of the cubed edges over the two halves of the population is 1 + 3s². -/
theorem mean_cubed_edge_of_two_size_population (s : ℝ) (hs : 0 < s) :
    ((1 - s) ^ 3 + (1 + s) ^ 3) / 2 = 1 + 3 * s ^ 2 := by
  ring

end OctahedralVoidsInASiliconCrystal
